import Mathlib

/-!
# HF dose time and cycle-averaged rate in the thermal etching of Al₂O₃

An Al₂O₃ etch cycle consists of an HF dose of length t, a purge t₁, a removal dose tᵣ and a second purge t₂; t₁, tᵣ and t₂ are fixed. HF modifies the surface only during its dose, by Langmuir kinetics without desorption at constant pressure, with time constant τ. The removal dose takes away all modified material.

In the theorems, x = t/τ is the scaled dose time and hh = (t₁ + tᵣ + t₂)/τ is the scaled overhead. The modified fraction is θ = 1 − exp(−x). With Eₛ the saturated etch per cycle, the cycle-averaged rate is (Eₛ/τ)(1 − exp(−x))/(x + hh). It is greatest where exp(x) = 1 + x + hh. In the last two theorems, x is this optimal scaled dose, and exp(x) − 1 − x is the corresponding scaled overhead.
-/

open Real

namespace HfDoseTimeAndCycleAveraged

/-- For x > 0, the modified fraction θ = 1 − exp(−x) satisfies the scaled Langmuir equation dθ/dx = 1 − θ. -/
theorem modified_fraction_obeys_langmuir_kinetics (x : ℝ) (hx : 0 < x) :
    deriv (fun x ↦ 1 - exp (-x)) x = 1 - (1 - exp (-x)) := by
  have hder : HasDerivAt (fun x ↦ 1 - exp (-x)) _ x :=
    (hasDerivAt_id' _).fun_neg.exp.const_sub 1
  rw [hder.deriv]
  ring

/-- For positive x and hh, the cycle-averaged etch rate in units of Eₛ/τ has derivative g(x)/(x + hh)² with respect to x, where g(x) = exp(−x)(1 + x + hh) − 1. -/
theorem derivative_of_scaled_etch_rate (x hh : ℝ) (hx : 0 < x) (hhh : 0 < hh) :
    deriv (fun x ↦ (1 - exp (-x)) / (x + hh)) x = (exp (-x) * (1 + x + hh) - 1) / (x + hh) ^ 2 := by
  have hder : HasDerivAt (fun x ↦ (1 - exp (-x)) / (x + hh)) _ x :=
    ((hasDerivAt_id' _).fun_neg.exp.const_sub 1).fun_div ((hasDerivAt_id' _).add_const hh) (by positivity)
  rw [hder.deriv]
  ring

/-- For positive x and hh, the numerator g(x) = exp(−x)(1 + x + hh) − 1 of the slope of the scaled rate has derivative −exp(−x)(x + hh) with respect to x. -/
theorem derivative_of_rate_slope_numerator (x hh : ℝ) (hx : 0 < x) (hhh : 0 < hh) :
    deriv (fun x ↦ exp (-x) * (1 + x + hh) - 1) x = (-exp (-x)) * (x + hh) := by
  have hder : HasDerivAt (fun x ↦ exp (-x) * (1 + x + hh) - 1) _ x :=
    ((hasDerivAt_id' _).fun_neg.exp.fun_mul (((hasDerivAt_id' _).const_add 1).add_const hh)).sub_const 1
  rw [hder.deriv]
  ring

/-- For x > 0 and the scaled overhead hh = exp(x) − 1 − x given by the optimum condition, u = −exp(x) satisfies the Lambert equation u·exp(u) = −exp(−1 − hh). -/
theorem optimal_dose_satisfies_lambert_equation (x : ℝ) (hx : 0 < x) :
    (-exp x) * exp (-exp x) = -exp ((-1) - (exp x - 1 - x)) := by
  simp only [Real.exp_add, Real.exp_sub, Real.exp_neg]
  field_simp

/-- For x > 0, the scaled overhead hh = exp(x) − 1 − x given by the optimum condition has derivative x + hh with respect to the optimal scaled dose x. -/
theorem derivative_of_overhead_with_respect_to_optimal_dose (x : ℝ) (hx : 0 < x) :
    deriv (fun x ↦ exp x - 1 - x) x = x + (exp x - 1 - x) := by
  have hder : HasDerivAt (fun x ↦ exp x - 1 - x) _ x :=
    ((hasDerivAt_id' _).exp.sub_const 1).fun_sub (hasDerivAt_id' _)
  rw [hder.deriv]
  ring

end HfDoseTimeAndCycleAveraged
